import Mathlib

/-!
# The critical momentum of a field quench in the transverse-field Ising chain

A ring of spins 1/2 with Hamiltonian H(g) = −J Σⱼ (σˣⱼσˣⱼ₊₁ + g σᶻⱼ), J > 0, starts in its lowest even-parity state at the field ga. The field then jumps to gb. Both dimensionless fields are positive and differ from 1. With ħ = 1, the fermion mode of momentum k has energy ε_k(g) = 2J√(1 + g² − 2g cos k). A mode's return amplitude can vanish only at the critical momentum k*, where cos k* = (1 + ga·gb)/(ga + gb). This sets the times of the dynamical phase transitions. The theorems take cs = (1 + ga·gb)/(ga + gb) as a premise. For fields on opposite sides of 1, k* is real: then cs is cos k*, 1 − cs² is sin²k*, and 1 + g² − 2g·cs is ε_k*(g)²/(4J²) for g = ga or gb.
-/

open Real

namespace TheCriticalMomentumOfAField

/-- At the critical momentum, 1 − cos k* equals (1 − ga)(gb − 1)/(ga + gb). -/
theorem one_sub_cos_critical_momentum (ga gb cs : ℝ) (hga : 0 < ga) (hgb : 0 < gb) (ecs : cs = (1 + ga * gb) / (ga + gb)) :
    1 - cs = (1 - ga) * (gb - 1) / (ga + gb) := by
  subst ecs
  field_simp
  ring

/-- The squared energy of the critical mode after the quench, in units of 4J², equals (gb − ga)(gb² − 1)/(ga + gb). -/
theorem post_quench_energy_sq_at_critical_momentum (ga gb cs : ℝ) (hga : 0 < ga) (hgb : 0 < gb) (ecs : cs = (1 + ga * gb) / (ga + gb)) :
    1 + gb ^ 2 - 2 * gb * cs = (gb - ga) * (gb ^ 2 - 1) / (ga + gb) := by
  subst ecs
  field_simp
  ring

/-- At the critical momentum, sin²k* = 1 − cos²k* equals (1 − ga²)(gb² − 1)/(ga + gb)². -/
theorem sin_sq_critical_momentum (ga gb cs : ℝ) (hga : 0 < ga) (hgb : 0 < gb) (ecs : cs = (1 + ga * gb) / (ga + gb)) :
    1 - cs ^ 2 = (1 - ga ^ 2) * (gb ^ 2 - 1) / (ga + gb) ^ 2 := by
  subst ecs
  field_simp
  ring

/-- The product of the squared energies of the critical mode before and after the quench, each in units of 4J², equals (gb − ga)² sin²k*. -/
theorem product_of_squared_energies_at_critical_momentum (ga gb cs : ℝ) (hga : 0 < ga) (hgb : 0 < gb) (ecs : cs = (1 + ga * gb) / (ga + gb)) :
    (1 + ga ^ 2 - 2 * ga * cs) * (1 + gb ^ 2 - 2 * gb * cs) = (gb - ga) ^ 2 * (1 - cs ^ 2) := by
  subst ecs
  field_simp
  ring

end TheCriticalMomentumOfAField
